import Mathlib

/-!
# Adatom density on a terrace between imperfect sinks

Adatoms diffuse on a terrace between two straight parallel steps at x = 0 and x = L. They are supplied uniformly at F per area and time and have diffusivity D. The density n(x) is stationary; desorption, step motion and the loss of adatoms to nuclei are neglected, so D·n″(x) + F = 0. The steps are imperfect sinks, equally so at both edges, with the conditions n(0) = λ·n′(0) and n(L) = −λ·n′(L).

The theorems concern the density profile x·(L − x) + L·lam, which is n(x) divided by F/(2D). Here L is the terrace width, and lam is the length λ, the distance behind the step at which the tangent to the density at the edge reaches zero. Both are positive.
-/

open Real

namespace AdatomDensityOnATerraceBetween

/-- At the step x = 0, the scaled adatom density x·(L − x) + L·lam equals lam times its derivative with respect to x. -/
theorem scaled_density_eq_lam_mul_slope_at_left_step (L lam : ℝ) (hL : 0 < L) (hlam : 0 < lam) :
    0 * (L - 0) + L * lam = lam * deriv (fun x ↦ x * (L - x) + L * lam) 0 := by
  have hder : HasDerivAt (fun x ↦ x * (L - x) + L * lam) _ 0 :=
    ((hasDerivAt_id' _).fun_mul ((hasDerivAt_id' _).const_sub L)).add_const (L * lam)
  rw [hder.deriv]
  ring

/-- At the step x = L, the scaled adatom density x·(L − x) + L·lam equals −lam times its derivative with respect to x. -/
theorem scaled_density_eq_neg_lam_mul_slope_at_right_step (L lam : ℝ) (hL : 0 < L) (hlam : 0 < lam) :
    L * (L - L) + L * lam = (-lam) * deriv (fun x ↦ x * (L - x) + L * lam) L := by
  have hder : HasDerivAt (fun x ↦ x * (L - x) + L * lam) _ L :=
    ((hasDerivAt_id' _).fun_mul ((hasDerivAt_id' _).const_sub L)).add_const (L * lam)
  rw [hder.deriv]
  ring

end AdatomDensityOnATerraceBetween
